import Mathlib

/-!
# Absorbance of a monolayer with two-dimensional excitons

In a direct-gap semiconducting monolayer with parabolic bands, electron and hole attract each other as −1/r. Weak light of angular frequency w and field amplitude f1 falls normally on the layer, in a transparent, non-magnetic medium of refractive index nb. Absorbance is taken to lowest order.

m1 is the reduced electron–hole mass, m2 the free-electron mass, hb the reduced Planck constant, q1 the elementary charge, e1 the vacuum permittivity, c1 the vacuum speed of light. g1 equivalent band pairs share p2, the squared modulus of the momentum matrix element's component along the light polarisation.

k is the wave number of relative motion, Ld the radius of its enclosing disc, and y = exp(−2π/(k·a)) with effective Bohr radius a. d1 is the sum of |φ(0)|²·δ(hb·w − E) over one band pair's excitons, with energy E and relative wavefunction φ.
-/

open Real

namespace AbsorbanceOfAMonolayerWithTwo

/-- The number of continuum states of zero angular momentum per unit energy, times the density k/(Ld·(1 + y)) of each at zero separation, equals the free-pair density of states per area times the enhancement 2/(1 + y). -/
theorem continuum_density_eq_free_pair_density_mul_enhancement (k Ld m1 hb y : ℝ) (hk : 0 < k) (hLd : 0 < Ld) (hm1 : 0 < m1) (hhb : 0 < hb) (hy : 0 < y) :
    Ld / π * m1 / (hb ^ 2 * k) * k / (Ld * (1 + y)) = m1 / (2 * π * hb ^ 2) * 2 / (1 + y) := by
  field_simp

/-- The absorbed power per area given by the golden-rule rate, divided by the incident intensity, equals π·q1²·g1·p2·d1/(nb·e1·c1·m2²·w). -/
theorem absorbance_from_golden_rule_rate (hb q1 f1 m2 w g1 p2 d1 nb e1 c1 : ℝ) (hhb : 0 < hb) (hq1 : 0 < q1) (hf1 : 0 < f1)
    (hm2 : 0 < m2) (hw : 0 < w) (hg1 : 0 < g1) (hp2 : 0 < p2) (hd1 : 0 < d1) (hnb : 0 < nb)
    (he1 : 0 < e1) (hc1 : 0 < c1) :
    hb * w * (2 * π / hb) * (q1 * f1 / (2 * m2 * w)) ^ 2 * g1 * p2 * d1 / (nb * e1 * c1 * f1 ^ 2 / 2) = π * q1 ^ 2 * g1 * p2 * d1 / (nb * e1 * c1 * m2 ^ 2 * w) := by
  field_simp

/-- With the free-pair density of states m1/(2π·hb²) in place of d1, the absorbance becomes q1²·g1·p2·m1/(2·nb·e1·c1·m2²·hb²·w). -/
theorem absorbance_prefactor_for_free_pairs (m1 hb q1 m2 w g1 p2 nb e1 c1 : ℝ) (hm1 : 0 < m1) (hhb : 0 < hb) (hq1 : 0 < q1)
    (hm2 : 0 < m2) (hw : 0 < w) (hg1 : 0 < g1) (hp2 : 0 < p2) (hnb : 0 < nb) (he1 : 0 < e1)
    (hc1 : 0 < c1) :
    π * q1 ^ 2 * g1 * p2 / (nb * e1 * c1 * m2 ^ 2 * w) * m1 / (2 * π * hb ^ 2) = q1 ^ 2 * g1 * p2 * m1 / (2 * nb * e1 * c1 * m2 ^ 2 * hb ^ 2 * w) := by
  field_simp

end AbsorbanceOfAMonolayerWithTwo
